import Mathlib

/-!
# Hydrogen desorption from a SiGe surface with fast exchange between Si and Ge sites

Hydrogen atoms sit on the Si and Ge sites of a SiGe surface, at most one per site and without lateral interaction. They exchange between the sites so quickly that they stay in equilibrium at the momentary total coverage (H atoms per surface site). The fraction of sites that are Ge is x, and yG and sofg are the occupied fractions of the Ge sites and of the Si sites. The exchange constant is q = exp(ΔE/(k_B T)), where ΔE is the energy by which H is bound more strongly on Si than on Ge; the internal partition functions on both sites are equal. H atoms are lost in first order, with coverage-independent rate constants kS on Si and kG on Ge. The effective loss rate constant per adsorbed H atom is klow in the limit of zero coverage and ksat at full coverage. Dd stands for (1 − x)·q + x.
-/

open Real

namespace HydrogenDesorptionFromASigeSurface

/-- The Si occupation q·yG/(1 + (q − 1)·yG) fulfils the exchange equilibrium with site blocking: sofg·(1 − yG) divided by yG·(1 − sofg) equals q. -/
theorem si_occupation_satisfies_exchange_equilibrium (yG q sofg : ℝ) (hyG : 0 < yG) (hq : 0 < q) (hne : 1 + (q - 1) * yG ≠ 0)
    (hne1 : yG * (1 - sofg) ≠ 0) (esofg : sofg = q * yG / (1 + (q - 1) * yG)) :
    sofg * (1 - yG) / (yG * (1 - sofg)) = q := by
  subst esofg
  grind

/-- The ratio of total coverage to Ge occupation, x + (1 − x)·q/(1 + (q − 1)·yG), has the derivative −(1 − x)·q·(q − 1)/(1 + (q − 1)·yG)² with respect to the Ge occupation yG. -/
theorem deriv_coverage_per_ge_occupation (x yG q : ℝ) (hx : 0 < x) (hyG : 0 < yG) (hq : 0 < q) (hne : 1 + (q - 1) * yG ≠ 0)
    (hne1 : (1 + (q - 1) * yG) ^ 2 ≠ 0) :
    deriv (fun yG ↦ x + (1 - x) * q / (1 + (q - 1) * yG)) yG = (-(1 - x)) * q * (q - 1) / (1 + (q - 1) * yG) ^ 2 := by
  have hder : HasDerivAt (fun yG ↦ x + (1 - x) * q / (1 + (q - 1) * yG)) _ yG :=
    ((hasDerivAt_const _ ((1 - x) * q)).fun_div (((hasDerivAt_id' _).const_mul (q - 1)).const_add 1) hne).const_add x
  rw [hder.deriv]
  ring

/-- The total coverage, with the Si occupation expressed through the Ge occupation yG, has the derivative x + (1 − x)·q/(1 + (q − 1)·yG)² with respect to yG. -/
theorem deriv_total_coverage_wrt_ge_occupation (x yG q : ℝ) (hx : 0 < x) (hyG : 0 < yG) (hq : 0 < q) (hne : 1 + (q - 1) * yG ≠ 0)
    (hne1 : (1 + (q - 1) * yG) ^ 2 ≠ 0) :
    deriv (fun yG ↦ (1 - x) * (q * yG / (1 + (q - 1) * yG)) + x * yG) yG = x + (1 - x) * q / (1 + (q - 1) * yG) ^ 2 := by
  have hder : HasDerivAt (fun yG ↦ (1 - x) * (q * yG / (1 + (q - 1) * yG)) + x * yG) _ yG :=
    ((((hasDerivAt_id' _).const_mul q).fun_div (((hasDerivAt_id' _).const_mul (q - 1)).const_add 1) hne).const_mul (1 - x)).fun_add ((hasDerivAt_id' _).const_mul x)
  rw [hder.deriv]
  ring

/-- The effective loss rate constant at full coverage exceeds the one in the limit of zero coverage by (kG − kS)·x·(1 − x)·(q − 1)/Dd, a difference that can have either sign. -/
theorem saturation_minus_low_coverage_rate_constant (x q kS kG Dd klow ksat : ℝ) (hx : 0 < x) (hq : 0 < q) (hkS : 0 < kS) (hkG : 0 < kG)
    (hne : Dd ≠ 0) (eDd : Dd = (1 - x) * q + x)
    (eklow : klow = ((1 - x) * q * kS + x * kG) / Dd) (eksat : ksat = (1 - x) * kS + x * kG) :
    ksat - klow = (kG - kS) * x * (1 - x) * (q - 1) / Dd := by
  subst eksat eklow eDd
  field_simp
  ring

end HydrogenDesorptionFromASigeSurface
